import Mathlib

/-!
# Sum of the mass-velocity and spin-orbit shifts in one-electron ions

One electron is bound to a fixed point charge Z. Its fine structure is treated to first order in perturbation theory, on nonrelativistic states with principal quantum number n, orbital quantum number l ≥ 1 and total angular momentum j = l ± 1/2. With ħ = c = 1, m is the electron mass and a = Zα, where α is the fine-structure constant.

The mass-velocity shift is 3ma⁴/(8n⁴) − (ma⁴/(2n³)) · 1/(l + 1/2). The first piece is the same for all states of a level n and is left out here. The rest of this shift and the spin-orbit shift are both written in units of −ma⁴/(2n³), and the theorems add these two contributions for each value of j. In the theorems, l may be any positive real number.
-/

open Real

namespace SumOfTheMassVelocityAnd

/-- For j = l + 1/2, the mass-velocity contribution 1/(l + 1/2) and the spin-orbit contribution −1/(2(l + 1/2)(l + 1)) add up to 1/(l + 1). -/
theorem mass_velocity_add_spin_orbit_of_j_eq_l_add_half (l : ℝ) (hl : 0 < l) :
    1 / (l + 1 / 2) - 1 / (2 * (l + 1 / 2) * (l + 1)) = 1 / (l + 1) := by
  field_simp
  ring

/-- For j = l − 1/2, the mass-velocity contribution 1/(l + 1/2) and the spin-orbit contribution 1/(2l(l + 1/2)) add up to 1/l. -/
theorem mass_velocity_add_spin_orbit_of_j_eq_l_sub_half (l : ℝ) (hl : 0 < l) :
    1 / (l + 1 / 2) + 1 / (2 * l * (l + 1 / 2)) = 1 / l := by
  field_simp

end SumOfTheMassVelocityAnd
